import Mathlib

/-!
# Potential in the insulator of a cylindrical gate-all-around wire

A semiconductor pillar of radius a is surrounded by a coaxial insulator of thickness t and then by a gate. The potential is axially symmetric, the insulator carries no charge, and the axial term of Laplace's equation is dropped there. At a fixed position along the channel, the potential in the insulator at distance r from the axis is then ps + (vg − ps)·ln(r/a)/ln(1 + t/a). Here ps is the potential at the pillar surface r = a, and vg is the potential at the gate, r = a + t, with the work-function difference included. Both are taken as positive. The symbol ell stands for the logarithm ln(1 + t/a).
-/

open Real

namespace PotentialInTheInsulatorOfA

/-- At the outer radius a + t of the insulator, the logarithmic potential profile takes the gate value vg. -/
theorem insulator_potential_at_gate_radius (a t vg ps : ℝ) (ha : 0 < a) (ht : 0 < t) (hvg : 0 < vg) (hps : 0 < ps)
    (hne : log (1 + t / a) ≠ 0) :
    ps + (vg - ps) * log ((a + t) / a) / log (1 + t / a) = vg := by
  grind

/-- The radial derivative of the logarithmic potential profile at the pillar surface r = a is (vg − ps)/(a·ell). -/
theorem insulator_potential_slope_at_pillar_surface (a t vg ps ell : ℝ) (ha : 0 < a) (ht : 0 < t) (hvg : 0 < vg) (hps : 0 < ps)
    (hne : log (1 + t / a) ≠ 0) (hne1 : a * ell ≠ 0) (eell : ell = log (1 + t / a)) :
    deriv (fun r ↦ ps + (vg - ps) * log (r / a) / log (1 + t / a)) a = (vg - ps) / (a * ell) := by
  subst eell
  have hder : HasDerivAt (fun r ↦ ps + (vg - ps) * log (r / a) / log (1 + t / a)) _ a :=
    (((((hasDerivAt_id' _).div_const a).log (by positivity)).const_mul (vg - ps)).div_const (log (1 + t / a))).const_add ps
  rw [hder.deriv]
  field_simp

end PotentialInTheInsulatorOfA
